import Mathlib

/-!
# Grain-boundary barriers and electron layer thickness in a silicon transistor

In an n-channel polycrystalline silicon transistor, electrons cross grain-boundary barriers by thermal emission. All boundary traps are full, and the grains keep a neutral core. b is the barrier energy over kT, and y is the electron energy drop across one boundary over kT. qs is the elementary charge, es the full permittivity of silicon, kTs the thermal energy and vt the thermal voltage kT/q. The electrons form a classical layer with density ns/(1 + z/aa)² at depth z below the oxide, so ns is the surface density and aa the thickness of a uniform layer with the same surface density and total. Nts is the number of traps per boundary area, Cs the oxide capacitance per area, Vs the gate voltage above threshold, and tts the layer thickness used in the barrier formula.
-/

open Real

namespace GrainBoundaryBarriersAndElectronLayer

/-- The difference between the forward and backward emission factors has derivative exp(-b) with respect to the reduced drop y at y = 0. -/
theorem deriv_net_emission_at_zero_drop (b : ℝ) :
    deriv (fun y ↦ exp (-(b - y / 2)) - exp (-(b + y / 2))) 0 = exp (-b) := by
  have hder : HasDerivAt (fun y ↦ exp (-(b - y / 2)) - exp (-(b + y / 2))) _ 0 :=
    (((hasDerivAt_id' _).div_const 2).const_sub b).fun_neg.exp.fun_sub (((hasDerivAt_id' _).div_const 2).const_add b).fun_neg.exp
  rw [hder.deriv]
  ring

/-- If aa is the square root of 2·es·vt/(qs·ns), then it equals 2·es·vt divided by the layer's charge per area, qs·ns·aa. -/
theorem layer_thickness_eq_from_sheet_charge (qs es ns vt aa : ℝ) (hqs : 0 < qs) (hes : 0 < es) (hns : 0 < ns) (hvt : 0 < vt)
    (eaa : aa = √(2 * es * vt / (qs * ns))) :
    aa = 2 * es * vt / (qs * ns * aa) := by
  subst eaa
  grind

/-- With the layer thickness 2·es·kTs/(qs·Cs·Vs), the barrier energy over kT equals the square of qs·Nts/(2·Cs·Vs). -/
theorem barrier_exponent_eq_inverse_square_gate_voltage (qs es kTs Nts Cs Vs tts : ℝ) (hqs : 0 < qs) (hes : 0 < es) (hkTs : 0 < kTs)
    (hNts : 0 < Nts) (hCs : 0 < Cs) (hVs : 0 < Vs)
    (etts : tts = 2 * es * kTs / (qs * Cs * Vs)) :
    qs ^ 3 * Nts ^ 2 * tts / (8 * es * kTs * Cs * Vs) = (qs * Nts / (2 * Cs * Vs)) ^ 2 := by
  subst etts
  field_simp
  ring

end GrainBoundaryBarriersAndElectronLayer
